import Mathlib

/-!
# Lognormal toughness and load at an underfill–die interface: algebraic steps

An underfill–die interface fails when the energy release rate G = c·q² (load q, constant c) reaches the toughness R. Both ln R and ln q are normal, with standard deviations sr and sg and standardised values u and v. The margin is ln(R/G) = mu + sr·u − 2·sg·v, where mu = ln(median R/median G). With s = √(sr²+4·sg²), the rotated coordinates w and t, normal and parallel to the failure boundary, satisfy u = (−sr·w−2·sg·t)/s and v = (2·sg·w−sr·t)/s. For jointly normal u, v with correlation coefficient rr, v = rr·u+√(1−rr²)·v′, with v′ standard normal and independent of u.

The elastic underfill layer has Young's modulus Ey, Poisson's ratio nn and, while bonded, equal biaxial stress sy. Delamination releases the in-plane stress normal to the crack front, keeping the strain parallel to it fixed.
-/

open Real

namespace LognormalToughnessAndLoadAtAn

/-- With the standardised log-toughness u and log-load v written in the rotated coordinates w and t, u² + v² = w² + t². -/
theorem rotation_preserves_sum_of_squares (sr sg w t : ℝ) (hsr : 0 < sr) (hsg : 0 < sg) :
    ((-sr) * w - 2 * sg * t) ^ 2 / (sr ^ 2 + 4 * sg ^ 2) + (2 * sg * w - sr * t) ^ 2 / (sr ^ 2 + 4 * sg ^ 2) = w ^ 2 + t ^ 2 := by
  field_simp
  ring

/-- For positive mu, the margin mu + sr·u − 2·sg·v, written in the rotated coordinates, equals mu − s·w and so does not contain t. -/
theorem margin_in_rotated_coordinates (sr sg mu w t : ℝ) (hsr : 0 < sr) (hsg : 0 < sg) (hmu : 0 < mu) :
    mu + sr * ((-sr) * w - 2 * sg * t) / √(sr ^ 2 + 4 * sg ^ 2) - 2 * sg * (2 * sg * w - sr * t) / √(sr ^ 2 + 4 * sg ^ 2) = mu - √(sr ^ 2 + 4 * sg ^ 2) * w := by
  grind

/-- For a positive correlation coefficient rr, the squared coefficients of u and v′ in the margin, (sr − 2·rr·sg)² and 4·sg²·(1 − rr²), add up to sr² + 4·sg² − 4·rr·sr·sg. -/
theorem correlated_margin_coefficients_sum_of_squares (sr sg rr : ℝ) (hsr : 0 < sr) (hsg : 0 < sg) (hrr : 0 < rr) :
    (sr - 2 * rr * sg) ^ 2 + 4 * sg ^ 2 * (1 - rr ^ 2) = sr ^ 2 + 4 * sg ^ 2 - 4 * rr * sr * sg := by
  ring

/-- The elastic energy density of the bonded layer, (1 − nn)·sy²/Ey, minus that of the delaminated layer, (1 − nn)²·sy²/(2·Ey), equals (1 − nn²)·sy²/(2·Ey). -/
theorem bonded_minus_released_energy_density (Ey sy nn : ℝ) (hEy : 0 < Ey) (hsy : 0 < sy) (hnn : 0 < nn) :
    (1 - nn) * sy ^ 2 / Ey - (1 - nn) ^ 2 * sy ^ 2 / (2 * Ey) = (1 - nn ^ 2) * sy ^ 2 / (2 * Ey) := by
  ring

end LognormalToughnessAndLoadAtAn
